import Mathlib

/-!
# Kernel and plateau identities in the thermodynamic Bethe ansatz of the Kondo model

In the Bethe-ansatz thermodynamics of the single-channel Kondo model with impurity spin S (k_B = ħ = 1), η_n is the ratio of hole density to string density for strings of length n. The impurity free energy is −T∫s(ζ) ln(1+η_{2S}) dζ, with rapidity ζ and kernel s(ζ) = 1/(2π cosh ζ).

With q = exp(−π|ω|/2), where ω is Fourier conjugate to ζ, the kernel transforms to ŝ = q/(1+q²). The phase derivative for strings transforms to K(n,m) = q(q^|n−m| − q^(n+m))/(1−q²).

Tm is the temperature T, Tz is the Kondo scale T₀, and y = ζ − ln(Tm/Tz) is the shifted rapidity. In zero field each η_n depends on y alone, so the entropy involves the temperature derivative of T·s at fixed y. At high temperature and zero field the η_n become constants obeying η_n² = (1+η_{n+1})(1+η_{n−1}).
-/

open Real

namespace KernelAndPlateauIdentitiesInThe

/-- For q > 0 with q² ≠ 1, the expression q/(1−q²)·(1 − 2qŝ), which is the mismatch K(n,m) − ŝ·(K(n+1,m) + K(n−1,m)) at n = m, equals ŝ = q/(1+q²). -/
theorem kink_mismatch_eq_kernel_transform (q : ℝ) (hq : 0 < q) (hne : 1 - q ^ 2 ≠ 0) :
    q / (1 - q ^ 2) * (1 - 2 * q * q / (1 + q ^ 2)) = q / (1 + q ^ 2) := by
  field_simp
  ring

/-- For positive y, Tm and Tz, the derivative of Tm·s(ζ) with respect to the temperature Tm at fixed y and Tz, where ζ = y + ln(Tm/Tz), equals (1 − tanh ζ)/(2π cosh ζ). -/
theorem temperature_deriv_of_temperature_times_kernel (y Tm Tz : ℝ) (hy : 0 < y) (hTm : 0 < Tm) (hTz : 0 < Tz) :
    deriv (fun Tm ↦ Tm / (2 * π * cosh (y + log (Tm / Tz)))) Tm = (1 - tanh (y + log (Tm / Tz))) / (2 * π * cosh (y + log (Tm / Tz))) := by
  have hder : HasDerivAt (fun Tm ↦ Tm / (2 * π * cosh (y + log (Tm / Tz)))) _ Tm :=
    (hasDerivAt_id' _).fun_div (((((hasDerivAt_id' _).div_const Tz).log (by positivity)).const_add y).cosh.const_mul (2 * π)) (by positivity)
  rw [hder.deriv]
  rw [Real.tanh_eq_sinh_div_cosh]
  field_simp

/-- The high-temperature plateau η_n = (n+1)² − 1 satisfies η_n² = (n+2)²·n², which is (1+η_{n+1})(1+η_{n−1}). This holds for every real n > 0, integer or not. -/
theorem high_temperature_plateau_satisfies_recursion (n : ℝ) (hn : 0 < n) :
    ((n + 1) ^ 2 - 1) ^ 2 = (n + 2) ^ 2 * n ^ 2 := by
  ring

end KernelAndPlateauIdentitiesInThe
